import Mathlib

/-!
# Power in a crossbar array under V/2 and V/3 bias

A crossbar array has n word lines and n bit lines with ideal wires, and a cell at each crossing. All cells have the same static, odd current–voltage law. The selected cell has its word line at voltage v and its bit line at 0. In the V/2 scheme all unselected lines are at v/2. In the V/3 scheme the unselected word lines are at v/3 and the unselected bit lines at 2v/3. Lines at the same voltage share one supply rail. The current through a single cell is a at cell voltage v/2 and b at cell voltage v/3. For a cell with an ohmic and a cubic part, the current at cell voltage u is g·u + q·u³, with ohmic coefficient g and cubic coefficient q. Powers are steady-state values and leave out the selected cell's current.
-/

open Real

namespace PowerInACrossbarArrayUnder

/-- The power dissipated in the unselected cells under the V/3 scheme minus that under the V/2 scheme equals (n − 1)·v·b/3 times the bracket n + 1 − 3a/b. -/
theorem dissipation_difference_between_third_and_half_bias (n v a b : ℝ) (hn : 0 < n) (hv : 0 < v) (ha : 0 < a) (hb : 0 < b) :
    (n ^ 2 - 1) * (v / 3) * b - (n - 1) * v * a = (n - 1) * v * b / 3 * (n + 1 - 3 * a / b) := by
  field_simp
  ring

/-- For a cell with an ohmic and a cubic part, 27/8 times the current at v/3 minus the current at v/2 equals 5·g·v/8. -/
theorem ohmic_cubic_cell_current_difference (v g q : ℝ) (hv : 0 < v) (hg : 0 < g) (hq : 0 < q) :
    27 / 8 * (g * v / 3 + q * v ^ 3 / 27) - (g * v / 2 + q * v ^ 3 / 8) = 5 * g * v / 8 := by
  ring

/-- Under the V/3 scheme, the powers delivered by the rail at v and the rail at 2v/3 add up to (n − 1)·(2n − 1)·(v/3)·b. -/
theorem power_drawn_from_delivering_rails_under_third_bias (n v b : ℝ) (hn : 0 < n) (hv : 0 < v) (hb : 0 < b) :
    (n - 1) * v * b + (n - 1) * (n - 2) * (2 * v / 3) * b = (n - 1) * (2 * n - 1) * (v / 3) * b := by
  ring

end PowerInACrossbarArrayUnder
